import Mathlib

/-!
# Normal strains in a crystal with a linear temperature field

A crystal with constant, isotropic thermal expansion has a temperature that is linear in the Cartesian coordinates x, y, z. Its thermal strain, the expansion coefficient times the temperature difference from a reference temperature, is then t0 + gx. Here t0 is the thermal strain at the origin, g1, g2, g3 are the x-, y- and z-components of the constant gradient of the thermal strain, and gx = g1 x + g2 y + g3 z is the scalar product of this gradient with the position vector.

The displacement considered has the components uᵢ = t0 xᵢ + gx xᵢ − gᵢ (x² + y² + z²)/2, where i = 1, 2, 3 stands for x, y, z. Strains are small, so each normal strain is the derivative of a displacement component along its own axis.
-/

open Real

namespace NormalStrainsInACrystalWith

/-- The normal strain along x, the derivative of the x-displacement with respect to x, equals the local thermal strain t0 + gx. -/
theorem normal_strain_x_eq_thermal_strain (x y z t0 g1 g2 g3 gx : ℝ) (egx : gx = g1 * x + g2 * y + g3 * z) :
    deriv (fun x ↦ t0 * x + (g1 * x + g2 * y + g3 * z) * x - g1 * (x ^ 2 + y ^ 2 + z ^ 2) / 2) x = t0 + gx := by
  subst egx
  have hder : HasDerivAt (fun x ↦ t0 * x + (g1 * x + g2 * y + g3 * z) * x - g1 * (x ^ 2 + y ^ 2 + z ^ 2) / 2) _ x :=
    (((hasDerivAt_id' _).const_mul t0).fun_add (((((hasDerivAt_id' _).const_mul g1).add_const (g2 * y)).add_const (g3 * z)).fun_mul (hasDerivAt_id' _))).fun_sub ((((((hasDerivAt_id' _).fun_pow 2).add_const (y ^ 2)).add_const (z ^ 2)).const_mul g1).div_const 2)
  rw [hder.deriv]
  ring

/-- The normal strain along y, the derivative of the y-displacement with respect to y, equals the local thermal strain t0 + gx. -/
theorem normal_strain_y_eq_thermal_strain (x y z t0 g1 g2 g3 gx : ℝ) (egx : gx = g1 * x + g2 * y + g3 * z) :
    deriv (fun y ↦ t0 * y + (g1 * x + g2 * y + g3 * z) * y - g2 * (x ^ 2 + y ^ 2 + z ^ 2) / 2) y = t0 + gx := by
  subst egx
  have hder : HasDerivAt (fun y ↦ t0 * y + (g1 * x + g2 * y + g3 * z) * y - g2 * (x ^ 2 + y ^ 2 + z ^ 2) / 2) _ y :=
    (((hasDerivAt_id' _).const_mul t0).fun_add (((((hasDerivAt_id' _).const_mul g2).const_add (g1 * x)).add_const (g3 * z)).fun_mul (hasDerivAt_id' _))).fun_sub ((((((hasDerivAt_id' _).fun_pow 2).const_add (x ^ 2)).add_const (z ^ 2)).const_mul g2).div_const 2)
  rw [hder.deriv]
  ring

/-- The normal strain along z, the derivative of the z-displacement with respect to z, equals the local thermal strain t0 + gx. -/
theorem normal_strain_z_eq_thermal_strain (x y z t0 g1 g2 g3 gx : ℝ) (egx : gx = g1 * x + g2 * y + g3 * z) :
    deriv (fun z ↦ t0 * z + (g1 * x + g2 * y + g3 * z) * z - g3 * (x ^ 2 + y ^ 2 + z ^ 2) / 2) z = t0 + gx := by
  subst egx
  have hder : HasDerivAt (fun z ↦ t0 * z + (g1 * x + g2 * y + g3 * z) * z - g3 * (x ^ 2 + y ^ 2 + z ^ 2) / 2) _ z :=
    (((hasDerivAt_id' _).const_mul t0).fun_add ((((hasDerivAt_id' _).const_mul g3).const_add (g1 * x + g2 * y)).fun_mul (hasDerivAt_id' _))).fun_sub (((((hasDerivAt_id' _).fun_pow 2).const_add (x ^ 2 + y ^ 2)).const_mul g3).div_const 2)
  rw [hder.deriv]
  ring

end NormalStrainsInACrystalWith
